import Mathlib

/-!
# Plane-strain modulus and thermal expansion factor in the isotropic case

A (001) silicon layer bonded to a glass carrier is cooled, and an interface crack runs along [100]. The layers are linearly elastic, with zero strain along [010] and zero stress along [001]. For a cubic material with stiffness constants C₁₁ and C₁₂, the effective modulus along [100] is then C₁₁ − C₁₂²/C₁₁, and the free thermal contraction along [100] is multiplied by (C₁₁ + 2C₁₂)/(C₁₁ + C₁₂). The theorems evaluate both expressions for an isotropic material, as the glass is assumed to be.

Here y is Young's modulus, n is the Poisson ratio, and ci11 and ci12 are C₁₁ and C₁₂. The premises are the isotropic relations ci11 = y(1 − n)/((1 + n)(1 − 2n)) and ci12 = y·n/((1 + n)(1 − 2n)), with y and n positive and all denominators nonzero.
-/

open Real

namespace PlaneStrainModulusAndThermalExpansion

/-- For an isotropic material with Young's modulus y and Poisson ratio n, the plane-strain modulus C₁₁ − C₁₂²/C₁₁ equals y/(1 − n²). -/
theorem isotropic_plane_strain_modulus (y n ci11 ci12 : ℝ) (hy : 0 < y) (hn : 0 < n) (hne : (1 + n) * (1 - 2 * n) ≠ 0)
    (hne1 : ci11 ≠ 0) (hne2 : 1 - n ^ 2 ≠ 0)
    (eci11 : ci11 = y * (1 - n) / ((1 + n) * (1 - 2 * n)))
    (eci12 : ci12 = y * n / ((1 + n) * (1 - 2 * n))) :
    ci11 - ci12 ^ 2 / ci11 = y / (1 - n ^ 2) := by
  subst eci12 eci11
  grind

/-- For an isotropic material with Poisson ratio n, the factor (C₁₁ + 2C₁₂)/(C₁₁ + C₁₂) that multiplies the thermal expansion coefficient in plane strain equals 1 + n. -/
theorem isotropic_plane_strain_expansion_factor (y n ci11 ci12 : ℝ) (hy : 0 < y) (hn : 0 < n) (hne : (1 + n) * (1 - 2 * n) ≠ 0)
    (hne1 : ci11 + ci12 ≠ 0) (eci11 : ci11 = y * (1 - n) / ((1 + n) * (1 - 2 * n)))
    (eci12 : ci12 = y * n / ((1 + n) * (1 - 2 * n))) :
    (ci11 + 2 * ci12) / (ci11 + ci12) = 1 + n := by
  subst eci12 eci11
  grind

end PlaneStrainModulusAndThermalExpansion
